import Mathlib

/-!
# Quasiparticle susceptibilities near an l = 1 Pomeranchuk point

An isotropic three-dimensional Fermi liquid (T = 0, ħ = 1) has Fermi momentum pF, bare mass mb, effective mass mq, density n = pF³/(3π²), two-spin density of states N0 = mq·pF/π², and l = 1 Landau parameter F1 in the charge or spin channel. A static field hf couples to an l = 1 order parameter, to which a quasiparticle contributes τ·Lz·p_z/mb. Here Lz is the vertex times the quasiparticle residue, and τ is 1 (charge) or the spin sign (spin). The Fermi surface shifts by τ·u·cos θ/vF, with amplitude u and vF = pF/mq.

The premises are the u-dependent energy per volume, N0·(1 + F1/3)·u²/6 − N0·pF·Lz·hf·u/(3·mb), and, for the charge or spin current, the Ward identity Lz = (mb/mq)(1 + F1/3). Throughout, pF, mb, mq, N0, Lz and hf are positive and F1 ≠ −3.
-/

open Real

namespace QuasiparticleSusceptibilitiesNearAnLPomeranchuk

/-- At the amplitude u = pF·Lz·hf/(mb·(1 + F1/3)), the derivative of the deformation energy N0·(1 + F1/3)·u²/6 with respect to u equals the force N0·pF·Lz·hf/(3·mb) exerted by the field. -/
theorem deformation_energy_slope_balances_field_force (F1 pF mb N0 Lz hf : ℝ) (hpF : 0 < pF) (hmb : 0 < mb) (hN0 : 0 < N0) (hLz : 0 < Lz)
    (hhf : 0 < hf) (hne : mb * (1 + F1 / 3) ≠ 0) :
    deriv (fun u ↦ N0 * (1 + F1 / 3) * u ^ 2 / 6) (pF * Lz * hf / (mb * (1 + F1 / 3))) = N0 * pF * Lz * hf / (3 * mb) := by
  have hder : HasDerivAt (fun u ↦ N0 * (1 + F1 / 3) * u ^ 2 / 6) _ (pF * Lz * hf / (mb * (1 + F1 / 3))) :=
    (((hasDerivAt_id' _).fun_pow 2).const_mul (N0 * (1 + F1 / 3))).div_const 6
  rw [hder.deriv]
  grind

/-- The deformation energy plus the field coupling, evaluated at u = pF·Lz·hf/(mb·(1 + F1/3)) and multiplied by −2/hf², gives the quasiparticle susceptibility N0·(pF/mb)²·Lz²/(3·(1 + F1/3)). -/
theorem quasiparticle_susceptibility_from_stationary_energy (F1 pF mb N0 Lz hf : ℝ) (hpF : 0 < pF) (hmb : 0 < mb) (hN0 : 0 < N0) (hLz : 0 < Lz)
    (hhf : 0 < hf) (hne : mb * (1 + F1 / 3) ≠ 0) (hne1 : 3 * (1 + F1 / 3) ≠ 0) :
    (-2) * (N0 * (1 + F1 / 3) * (pF * Lz * hf / (mb * (1 + F1 / 3))) ^ 2 / 6 - N0 * pF * Lz * hf * (pF * Lz * hf / (mb * (1 + F1 / 3))) / (3 * mb)) / hf ^ 2 = N0 * (pF / mb) ^ 2 * Lz ^ 2 / (3 * (1 + F1 / 3)) := by
  field_simp
  ring

/-- With the density of states mq·pF/π², the quasiparticle susceptibility equals (n/mb)·(mq/mb)·Lz²/(1 + F1/3), where n = pF³/(3π²). -/
theorem quasiparticle_susceptibility_in_terms_of_density (F1 pF mb mq Lz : ℝ) (hpF : 0 < pF) (hmb : 0 < mb) (hmq : 0 < mq) (hLz : 0 < Lz)
    (hne : 3 * (1 + F1 / 3) ≠ 0) (hne1 : 1 + F1 / 3 ≠ 0) :
    mq * pF / π ^ 2 * (pF / mb) ^ 2 * Lz ^ 2 / (3 * (1 + F1 / 3)) = pF ^ 3 / (3 * π ^ 2) / mb * (mq / mb) * Lz ^ 2 / (1 + F1 / 3) := by
  field_simp

/-- With the Ward value (mb/mq)(1 + F1/3) inserted for Lz, the quasiparticle susceptibility of the current equals n·(1 + F1/3)/mq, where n = pF³/(3π²). -/
theorem quasiparticle_current_susceptibility_from_ward_identity (F1 pF mb mq : ℝ) (hpF : 0 < pF) (hmb : 0 < mb) (hmq : 0 < mq)
    (hne : 3 * (1 + F1 / 3) ≠ 0) :
    mq * pF / π ^ 2 * (pF / mb) ^ 2 * (mb / mq * (1 + F1 / 3)) ^ 2 / (3 * (1 + F1 / 3)) = pF ^ 3 / (3 * π ^ 2) * (1 + F1 / 3) / mq := by
  field_simp

/-- With the Ward value (mb/mq)(1 + F1/3) inserted for Lz, the factor 1 + F1/3 cancels from the stationary amplitude, which equals pF·hf/mq, the Fermi velocity times the field. -/
theorem current_deformation_amplitude_eq_fermi_velocity_mul_field (F1 pF mb mq hf : ℝ) (hpF : 0 < pF) (hmb : 0 < mb) (hmq : 0 < mq) (hhf : 0 < hf)
    (hne : mb * (1 + F1 / 3) ≠ 0) :
    pF * (mb / mq * (1 + F1 / 3)) * hf / (mb * (1 + F1 / 3)) = pF * hf / mq := by
  grind

end QuasiparticleSusceptibilitiesNearAnLPomeranchuk
